import Mathlib

/-!
# Bowing of the arsenic diffusivity in relaxed silicon-germanium

Arsenic diffuses at one temperature T in silicon, germanium and relaxed, uniform alloys Si₁₋ₓGeₓ. The diffusivity is D = D₀ exp(−E/kT), where ln D₀ is linear in the germanium fraction and E is linear apart from a bowing term, b times the product of the germanium and silicon fractions.

The bowing is inferred from silicon, germanium and one alloy of germanium fraction x. The logarithms of their diffusivities are s1 for silicon, g1 for germanium and y1 for the alloy, all in a common unit small enough to make them positive. Bf is the inferred b/kT, and Pf is the predicted ln D of a second alloy, of germanium fraction x2.
-/

open Real

namespace BowingOfTheArsenicDiffusivityIn

/-- The logarithm of the diffusivity predicted for the second alloy is a weighted sum of the logarithms for silicon, germanium and the first alloy. The weights depend only on the two alloy compositions. -/
theorem predicted_log_diffusivity_eq_weighted_sum (x x2 s1 g1 y1 Bf Pf : ℝ) (hx : 0 < x) (hx2 : 0 < x2) (hs1 : 0 < s1) (hg1 : 0 < g1)
    (hy1 : 0 < y1) (hne : x * (1 - x) ≠ 0) (hne1 : 1 - x ≠ 0)
    (eBf : Bf = ((1 - x) * s1 + x * g1 - y1) / (x * (1 - x)))
    (ePf : Pf = (1 - x2) * s1 + x2 * g1 - x2 * (1 - x2) * Bf) :
    Pf = (1 - x2) * (x - x2) / x * s1 + x2 * (x2 - x) / (1 - x) * g1 + x2 * (1 - x2) / (x * (1 - x)) * y1 := by
  subst ePf eBf
  field_simp
  ring

/-- The squares of 1 − x, x and −1, the weights of the three logarithms in the numerator of the inferred bowing, add up to 2 − 2x(1 − x). -/
theorem sum_of_squared_bowing_weights (x : ℝ) (hx : 0 < x) :
    (1 - x) ^ 2 + x ^ 2 + 1 = 2 - 2 * x * (1 - x) := by
  ring

end BowingOfTheArsenicDiffusivityIn
